import Mathlib

/-!
# Void nucleation times in a passivated Al line: apparent activation energy and error sensitivities

Electromigration in a passivated Al line nucleates a void when the cathode stress reaches the critical stress scs. Stress diffusion gives the nucleation time t = C·Ts·gs²·exp(Es/(kk·Ts)), with constant C, temperature Ts, diffusion activation energy Es and Boltzmann constant kk. The gap gs is scs minus the initial thermal tension Ms·(Tf − Ts); Tf is the stress-free temperature, Ms the tension's drop per kelvin. Es, scs and Ms are temperature-independent.

Runs 1 and 2 share Tf and have temperatures Ta and Tb; run 3 has temperature Ta but another Tf. Their tensions are sa, sb, sd and their mean values of ln t are la, lb, lc, respectively. With rs = exp((lc − la)/2), the inferred gaps of runs 1 and 2 are ga = (sa − sd)/(rs − 1) and gb = ga + sa − sb. Also, bq = ga·rs/(2(rs − 1)).
-/

open Real

namespace VoidNucleationTimesInAPassivated

/-- The apparent activation energy, −kk·Ts² times the derivative of ln t with respect to Ts, equals Es − kk·Ts − 2·kk·Ts²·Ms/gs. The additive constant ln C is omitted from ln t. -/
theorem apparent_activation_energy (Ts Es Ms kk scs Tf gs : ℝ) (hTs : 0 < Ts) (hEs : 0 < Es) (hMs : 0 < Ms) (hkk : 0 < kk)
    (hscs : 0 < scs) (hTf : 0 < Tf) (hne : gs ≠ 0) (egs : gs = scs - Ms * (Tf - Ts)) :
    (-kk) * Ts ^ 2 * deriv (fun Ts ↦ log Ts + log ((scs - Ms * (Tf - Ts)) ^ 2) + Es / (kk * Ts)) Ts = Es - kk * Ts - 2 * kk * Ts ^ 2 * Ms / gs := by
  subst egs
  have hder : HasDerivAt (fun Ts ↦ log Ts + log ((scs - Ms * (Tf - Ts)) ^ 2) + Es / (kk * Ts)) _ Ts :=
    (((hasDerivAt_id' _).log (by positivity)).fun_add ((((((hasDerivAt_id' _).const_sub Tf).const_mul Ms).const_sub scs).fun_pow 2).log (by positivity))).fun_add ((hasDerivAt_const _ Es).fun_div ((hasDerivAt_id' _).const_mul kk) (by positivity))
  rw [hder.deriv]
  field_simp
  ring

/-- The partial derivative of the inferred gap ga with respect to la, the mean log nucleation time of run 1, is bq. -/
theorem gap_deriv_wrt_log_time_run1 (la lc sa sd rs ga bq : ℝ) (hla : 0 < la) (hlc : 0 < lc) (hsa : 0 < sa) (hsd : 0 < sd)
    (hne : rs - 1 ≠ 0) (hne1 : 2 * (rs - 1) ≠ 0) (hne2 : exp ((lc - la) / 2) - 1 ≠ 0)
    (ers : rs = exp ((lc - la) / 2)) (ega : ga = (sa - sd) / (rs - 1))
    (ebq : bq = ga * rs / (2 * (rs - 1))) :
    deriv (fun la ↦ (sa - sd) / (exp ((lc - la) / 2) - 1)) la = bq := by
  subst ebq ega ers
  have hder : HasDerivAt (fun la ↦ (sa - sd) / (exp ((lc - la) / 2) - 1)) _ la :=
    (hasDerivAt_const _ (sa - sd)).fun_div ((((hasDerivAt_id' _).const_sub lc).div_const 2).exp.sub_const 1) hne2
  rw [hder.deriv]
  field_simp
  ring

/-- The partial derivative of the inferred gap ga with respect to lc, the mean log nucleation time of run 3, is −bq. -/
theorem gap_deriv_wrt_log_time_run3 (la lc sa sd rs ga bq : ℝ) (hla : 0 < la) (hlc : 0 < lc) (hsa : 0 < sa) (hsd : 0 < sd)
    (hne : rs - 1 ≠ 0) (hne1 : 2 * (rs - 1) ≠ 0) (hne2 : exp ((lc - la) / 2) - 1 ≠ 0)
    (ers : rs = exp ((lc - la) / 2)) (ega : ga = (sa - sd) / (rs - 1))
    (ebq : bq = ga * rs / (2 * (rs - 1))) :
    deriv (fun lc ↦ (sa - sd) / (exp ((lc - la) / 2) - 1)) lc = -bq := by
  subst ebq ega ers
  have hder : HasDerivAt (fun lc ↦ (sa - sd) / (exp ((lc - la) / 2) - 1)) _ lc :=
    (hasDerivAt_const _ (sa - sd)).fun_div ((((hasDerivAt_id' _).sub_const la).div_const 2).exp.sub_const 1) hne2
  rw [hder.deriv]
  field_simp
  ring

/-- The expression la − lb + 2·ln(gb/ga) is the inferred activation energy in units of kk/(1/Ta − 1/Tb), less the term ln(Tb/Ta). Its partial derivative with respect to sb, the tension of run 2, is −2/gb. -/
theorem scaled_activation_energy_deriv_wrt_tension_run2 (la lb lc sa sb sd rs ga gb : ℝ) (hla : 0 < la) (hlb : 0 < lb) (hlc : 0 < lc)
    (hsa : 0 < sa) (hsb : 0 < sb) (hsd : 0 < sd) (hne : rs - 1 ≠ 0)
    (hne1 : (sa - sd) / (exp ((lc - la) / 2) - 1) ≠ 0) (hne2 : exp ((lc - la) / 2) - 1 ≠ 0)
    (hne3 : gb ≠ 0) (ers : rs = exp ((lc - la) / 2)) (ega : ga = (sa - sd) / (rs - 1))
    (egb : gb = ga + sa - sb) :
    deriv (fun sb ↦ la - lb + 2 * log (((sa - sd) / (exp ((lc - la) / 2) - 1) + sa - sb) / ((sa - sd) / (exp ((lc - la) / 2) - 1)))) sb = (-2) / gb := by
  subst egb ega ers
  have hder : HasDerivAt (fun sb ↦ la - lb + 2 * log (((sa - sd) / (exp ((lc - la) / 2) - 1) + sa - sb) / ((sa - sd) / (exp ((lc - la) / 2) - 1)))) _ sb :=
    (((((hasDerivAt_id' _).const_sub ((sa - sd) / (exp ((lc - la) / 2) - 1) + sa)).div_const ((sa - sd) / (exp ((lc - la) / 2) - 1))).log (by positivity)).const_mul 2).const_add (la - lb)
  rw [hder.deriv]
  grind

/-- For the inferred stress-free temperature Ta + sa·(Tb − Ta)/(sa − sb), the squares of the partial derivatives with respect to the tensions sa and sb add up to (Tb − Ta)²·(sa² + sb²)/(sa − sb)⁴. -/
theorem stress_free_temperature_sum_sq_sensitivities (sa sb Ta Tb : ℝ) (hsa : 0 < sa) (hsb : 0 < sb) (hTa : 0 < Ta) (hTb : 0 < Tb)
    (hne : sa - sb ≠ 0) (hne1 : (sa - sb) ^ 4 ≠ 0) :
    (deriv (fun sa ↦ Ta + sa * (Tb - Ta) / (sa - sb)) sa) ^ 2 + (deriv (fun sb ↦ Ta + sa * (Tb - Ta) / (sa - sb)) sb) ^ 2 = (Tb - Ta) ^ 2 * (sa ^ 2 + sb ^ 2) / (sa - sb) ^ 4 := by
  have hder1 : HasDerivAt (fun sa ↦ Ta + sa * (Tb - Ta) / (sa - sb)) _ sa :=
    (((hasDerivAt_id' _).mul_const (Tb - Ta)).fun_div ((hasDerivAt_id' _).sub_const sb) hne).const_add Ta
  have hder2 : HasDerivAt (fun sb ↦ Ta + sa * (Tb - Ta) / (sa - sb)) _ sb :=
    ((hasDerivAt_const _ (sa * (Tb - Ta))).fun_div ((hasDerivAt_id' _).const_sub sa) hne).const_add Ta
  rw [hder1.deriv, hder2.deriv]
  field_simp
  ring

end VoidNucleationTimesInAPassivated
